import Mathlib

/-!
# Miniband filling and secondary Dirac cones of graphene on hBN

Graphene on hexagonal boron nitride feels a weak periodic potential whose triangular moiré lattice has the lattice constant l. Its shortest reciprocal vectors have length 4π/(√3 l), and its Brillouin zone is a hexagon. Each wave vector counts four times, for two spins and two valleys, and the states have density 1/(2π)² in the plane of wave vectors.

At the three distinct edge midpoints of the zone, two minibands touch in secondary Dirac cones. Near each touching point the energy differs from that of the apex by ±√((p q₁)² + (s q₂)²), where q₁ and q₂ are the wave vector components from that point, along and across the reciprocal vector. Thus p and s are ħ times the velocities in these two directions. The symbol x is the distance in energy from the apex, taken as positive.
-/

open Real

namespace MinibandFillingAndSecondaryDiracCones

/-- Four times the area of the hexagonal moiré Brillouin zone, divided by (2π)², equals 8/(√3 l²). This is the carrier density that fills one miniband for both spins and both valleys. -/
theorem full_miniband_density_from_zone_area (l : ℝ) (hl : 0 < l) :
    4 * (√3 / 2 * (4 * π / (√3 * l)) ^ 2) / (4 * π ^ 2) = 8 / (√3 * l ^ 2) := by
  field_simp
  ring

/-- For one cone, the number of states per unit area between the apex and the energy distance x is the area of the ellipse, π x²/(p s), times 4/(2π)². Three times its derivative with respect to x is 6x/(π p s), the density of states of the three cones together. -/
theorem density_of_states_of_three_secondary_cones (x p s : ℝ) (hx : 0 < x) (hp : 0 < p) (hs : 0 < s) :
    3 * deriv (fun x ↦ 4 * π * x ^ 2 / (p * s) / (4 * π ^ 2)) x = 6 * x / (π * p * s) := by
  have hder : HasDerivAt (fun x ↦ 4 * π * x ^ 2 / (p * s) / (4 * π ^ 2)) _ x :=
    ((((hasDerivAt_id' _).fun_pow 2).const_mul (4 * π)).div_const (p * s)).div_const (4 * π ^ 2)
  rw [hder.deriv]
  field_simp
  ring

end MinibandFillingAndSecondaryDiracCones
